import Mathlib

/-!
# Pressure and panel temperature in cryopumping of water vapour

An ice-covered panel pumps water vapour from a chamber of volume V in free molecular flow. The vapour is an ideal gas of uniform pressure, with the fixed temperature thg. Sticking and evaporation coefficients are equal and constant.

Pa0 is the pressure at time zero and Pt that at time t. Q is the constant inflow of vapour, in pressure times volume per time at thg. Sa is the pumping speed without evaporation: sticking coefficient times panel area times mean molecular speed, divided by 4. Pb is the ultimate pressure, at which condensation and evaporation balance: the saturation pressure of the ice times √(thg/panel temperature). For the pressure over time, the panel temperature is constant.

For the temperature dependence, T is the panel temperature, T0 a reference panel temperature, and lam the molar heat of sublimation divided by the gas constant, taken as constant. The volume of the ice is neglected beside that of the vapour.
-/

open Real

namespace PressureAndPanelTemperatureInCryopumping

/-- The pressure with the constant part Pb + Q/Sa and an exponential part with time constant V/Sa satisfies the gas balance. V times its time derivative equals the inflow Q minus the net removal Sa·(Pt − Pb). -/
theorem exponential_pressure_satisfies_gas_balance (t V Sa Pa0 Pb Q Pt : ℝ) (ht : 0 < t) (hV : 0 < V) (hSa : 0 < Sa) (hPa0 : 0 < Pa0)
    (hPb : 0 < Pb) (hQ : 0 < Q)
    (ePt : Pt = Pb + Q / Sa + (Pa0 - Pb - Q / Sa) * exp ((-Sa) * t / V)) :
    V * deriv (fun t ↦ Pb + Q / Sa + (Pa0 - Pb - Q / Sa) * exp ((-Sa) * t / V)) t = Q - Sa * (Pt - Pb) := by
  subst ePt
  have hder : HasDerivAt (fun t ↦ Pb + Q / Sa + (Pa0 - Pb - Q / Sa) * exp ((-Sa) * t / V)) _ t :=
    ((((hasDerivAt_id' _).const_mul (-Sa)).div_const V).exp.const_mul (Pa0 - Pb - Q / Sa)).const_add (Pb + Q / Sa)
  rw [hder.deriv]
  field_simp
  ring

/-- At time zero, the exponential expression for the pressure equals the initial pressure Pa0. -/
theorem exponential_pressure_starts_at_initial_pressure (V Sa Pa0 Pb Q : ℝ) (hV : 0 < V) (hSa : 0 < Sa) (hPa0 : 0 < Pa0) (hPb : 0 < Pb)
    (hQ : 0 < Q) :
    Pb + Q / Sa + (Pa0 - Pb - Q / Sa) * exp ((-Sa) * 0 / V) = Pa0 := by
  norm_num

/-- The logarithm of the saturation pressure of the ice, relative to its value at T0, is lam·(1/T0 − 1/T). Its derivative with respect to the panel temperature T is lam/T², as in the Clausius–Clapeyron equation. -/
theorem log_saturation_pressure_temperature_derivative (T T0 lam : ℝ) (hT : 0 < T) (hT0 : 0 < T0) (hlam : 0 < lam) :
    deriv (fun T ↦ lam * (1 / T0 - 1 / T)) T = lam / T ^ 2 := by
  have hder : HasDerivAt (fun T ↦ lam * (1 / T0 - 1 / T)) _ T :=
    (((hasDerivAt_const _ 1).fun_div (hasDerivAt_id' _) (by positivity)).const_sub (1 / T0)).const_mul lam
  rw [hder.deriv]
  ring

/-- The logarithm of the ultimate pressure at panel temperature T, relative to the saturation pressure at T0, has the derivative lam/T² − 1/(2T) with respect to T. -/
theorem log_ultimate_pressure_temperature_derivative (thg T T0 lam : ℝ) (hthg : 0 < thg) (hT : 0 < T) (hT0 : 0 < T0) (hlam : 0 < lam) :
    deriv (fun T ↦ lam * (1 / T0 - 1 / T) + log (thg / T) / 2) T = lam / T ^ 2 - 1 / (2 * T) := by
  have hder : HasDerivAt (fun T ↦ lam * (1 / T0 - 1 / T) + log (thg / T) / 2) _ T :=
    ((((hasDerivAt_const _ 1).fun_div (hasDerivAt_id' _) (by positivity)).const_sub (1 / T0)).const_mul lam).fun_add ((((hasDerivAt_const _ thg).fun_div (hasDerivAt_id' _) (by positivity)).log (by positivity)).div_const 2)
  rw [hder.deriv]
  field_simp
  ring

end PressureAndPanelTemperatureInCryopumping
